import Mathlib

/-!
# Dilute monatomic gas: level spacing, fermion counting, pressure and extensive entropy

Ns identical, non-interacting, nonrelativistic atoms of mass ms, each with gs internal states of equal energy, are in canonical equilibrium at temperature Ts in a cube of side Ls and volume Vs. Boltzmann's constant is ks, Planck's constant is hs, and lams = hs/√(2π·ms·ks·Ts) is the thermal wavelength. For the dilute gas in the thermodynamic limit, the free energy F = −Ns·ks·Ts·[ln(gs·Vs/(Ns·lams³)) + 1] and the Sackur–Tetrode entropy Ss = Ns·ks·[ln(gs·Vs/(Ns·lams³)) + 5/2] are taken as given; b is a scale factor.

State counting is illustrated by fermions in just three one-atom states with Boltzmann factors x1, x2, x3. The partition functions for two and three fermions are ZF2 = x1·x2 + x1·x3 + x2·x3 and ZF3 = x1·x2·x3. For either partition function Z, xi·∂Z/∂xi is Z times the mean occupation of state i. All quantities are positive.
-/

open Real

namespace DiluteMonatomicGasLevelSpacingFermion

/-- The energy scale hs²/(8·ms·Ls²) of an atom in the box, divided by ks·Ts, equals π·lams²/(4·Ls²). -/
theorem box_energy_scale_in_terms_of_thermal_wavelength (ms ks hs Ts Ls lams : ℝ) (hms : 0 < ms) (hks : 0 < ks) (hhs : 0 < hs) (hTs : 0 < Ts)
    (hLs : 0 < Ls) (elams : lams = hs / √(2 * π * ms * ks * Ts)) :
    hs ^ 2 / (8 * ms * Ls ^ 2 * ks * Ts) = π * lams ^ 2 / (4 * Ls ^ 2) := by
  subst elams
  field_simp
  rw [Real.sq_sqrt (by positivity)]
  ring

/-- For fermions in three states, x1·∂ZF3/∂x1 = x1·(ZF2 − x1·∂ZF2/∂x1). That is, ZF3 times the mean occupation of state 1 with three atoms equals x1·ZF2 times one minus its mean occupation with two atoms. -/
theorem fermion_occupation_recursion_three_states (x1 x2 x3 ZF2 : ℝ) (hx1 : 0 < x1) (hx2 : 0 < x2) (hx3 : 0 < x3)
    (eZF2 : ZF2 = x1 * x2 + x1 * x3 + x2 * x3) :
    x1 * deriv (fun x1 ↦ x1 * x2 * x3) x1 = x1 * (ZF2 - x1 * deriv (fun x1 ↦ x1 * x2 + x1 * x3 + x2 * x3) x1) := by
  subst eZF2
  have hder1 : HasDerivAt (fun x1 ↦ x1 * x2 * x3) _ x1 :=
    ((hasDerivAt_id' _).mul_const x2).mul_const x3
  have hder2 : HasDerivAt (fun x1 ↦ x1 * x2 + x1 * x3 + x2 * x3) _ x1 :=
    (((hasDerivAt_id' _).mul_const x2).fun_add ((hasDerivAt_id' _).mul_const x3)).add_const (x2 * x3)
  rw [hder1.deriv, hder2.deriv]
  ring

/-- For fermions in three states, 3·ZF3 equals ZF2 times the one-atom partition function x1 + x2 + x3, minus the sum of xi²·∂ZF2/∂xi over the three states. -/
theorem fermion_partition_function_recursion_three_states (x1 x2 x3 ZF2 ZF3 : ℝ) (hx1 : 0 < x1) (hx2 : 0 < x2) (hx3 : 0 < x3)
    (eZF2 : ZF2 = x1 * x2 + x1 * x3 + x2 * x3) (eZF3 : ZF3 = x1 * x2 * x3) :
    3 * ZF3 = ZF2 * (x1 + x2 + x3) - x1 ^ 2 * deriv (fun x1 ↦ x1 * x2 + x1 * x3 + x2 * x3) x1 - x2 ^ 2 * deriv (fun x2 ↦ x1 * x2 + x1 * x3 + x2 * x3) x2 - x3 ^ 2 * deriv (fun x3 ↦ x1 * x2 + x1 * x3 + x2 * x3) x3 := by
  subst eZF3 eZF2
  have hder1 : HasDerivAt (fun x1 ↦ x1 * x2 + x1 * x3 + x2 * x3) _ x1 :=
    (((hasDerivAt_id' _).mul_const x2).fun_add ((hasDerivAt_id' _).mul_const x3)).add_const (x2 * x3)
  have hder2 : HasDerivAt (fun x2 ↦ x1 * x2 + x1 * x3 + x2 * x3) _ x2 :=
    (((hasDerivAt_id' _).const_mul x1).add_const (x1 * x3)).fun_add ((hasDerivAt_id' _).mul_const x3)
  have hder3 : HasDerivAt (fun x3 ↦ x1 * x2 + x1 * x3 + x2 * x3) _ x3 :=
    (((hasDerivAt_id' _).const_mul x1).const_add (x1 * x2)).fun_add ((hasDerivAt_id' _).const_mul x2)
  rw [hder1.deriv, hder2.deriv, hder3.deriv]
  ring

/-- The pressure −∂F/∂Vs obtained from the dilute-gas free energy at fixed temperature and number of atoms equals Ns·ks·Ts/Vs. -/
theorem ideal_gas_pressure_from_free_energy (ms ks hs Ts Vs Ns gs : ℝ) (hms : 0 < ms) (hks : 0 < ks) (hhs : 0 < hs) (hTs : 0 < Ts)
    (hVs : 0 < Vs) (hNs : 0 < Ns) (hgs : 0 < gs) :
    -deriv (fun Vs ↦ (-Ns) * ks * Ts * (log (gs * Vs / (Ns * (hs / √(2 * π * ms * ks * Ts)) ^ 3)) + 1)) Vs = Ns * ks * Ts / Vs := by
  have hder : HasDerivAt (fun Vs ↦ (-Ns) * ks * Ts * (log (gs * Vs / (Ns * (hs / √(2 * π * ms * ks * Ts)) ^ 3)) + 1)) _ Vs :=
    (((((hasDerivAt_id' _).const_mul gs).div_const (Ns * (hs / √(2 * π * ms * ks * Ts)) ^ 3)).log (by positivity)).add_const 1).const_mul ((-Ns) * ks * Ts)
  rw [hder.deriv]
  field_simp

/-- Multiplying both the volume and the number of atoms by b at fixed temperature multiplies the Sackur–Tetrode entropy by b. -/
theorem sackur_tetrode_entropy_is_extensive (b ms ks hs Ts Vs Ns gs lams Ss : ℝ) (hb : 0 < b) (hms : 0 < ms) (hks : 0 < ks)
    (hhs : 0 < hs) (hTs : 0 < Ts) (hVs : 0 < Vs) (hNs : 0 < Ns) (hgs : 0 < gs)
    (elams : lams = hs / √(2 * π * ms * ks * Ts))
    (eSs : Ss = Ns * ks * (log (gs * Vs / (Ns * lams ^ 3)) + 5 / 2)) :
    b * Ns * ks * (log (gs * (b * Vs) / (b * Ns * (hs / √(2 * π * ms * ks * Ts)) ^ 3)) + 5 / 2) = b * Ss := by
  subst eSs elams
  field_simp

end DiluteMonatomicGasLevelSpacingFermion
